import Mathlib

/-!
# Kernels relating a refractive-index change to an absorption change

When the absorption spectrum of a glass changes, causality fixes the change of its refractive index: Δn(ω) = (c/π) P∫₀^∞ Δα(w)/(w² − ω²) dw, with α the power absorption coefficient, c the vacuum speed of light and P the principal value. The theorems concern the kernels of such integrals and a model band.

In the first theorem, x is the integration angular frequency w and s the angular frequency ω of the index change. In the second, p and q are the vacuum wavelengths belonging to w and ω, and v is c. In the third, x is w, and p and q are two angular frequencies at which the index change is taken.

In the fourth, x and s are w and ω divided by the band's central angular frequency, and g is its width parameter γ divided by the same frequency. There f is the band profile at x, with peak value 1, and D its denominator.
-/

open Real

namespace KernelsRelatingARefractiveIndexChange

/-- The kernel 1/(x − s) and the kernel 1/(x + s), which comes from the negative frequencies, add up to 2x/(x² − s²). -/
theorem sum_of_positive_and_negative_frequency_kernels (x s : ℝ) (hx : 0 < x) (hs : 0 < s) (hne : x - s ≠ 0) (hne1 : x ^ 2 - s ^ 2 ≠ 0) :
    1 / (x - s) + 1 / (x + s) = 2 * x / (x ^ 2 - s ^ 2) := by
  field_simp
  ring

/-- The frequency kernel with its prefactor c/π, multiplied by the conversion factor 2πc/p² from frequency to wavelength intervals, equals q²/(2π²(q² − p²)). The speed of light cancels. -/
theorem dispersion_kernel_in_wavelengths (p q v : ℝ) (hp : 0 < p) (hq : 0 < q) (hv : 0 < v)
    (hne : (2 * π * v / p) ^ 2 - (2 * π * v / q) ^ 2 ≠ 0)
    (hne1 : 2 * π ^ 2 * (q ^ 2 - p ^ 2) ≠ 0) :
    v / π * (2 * π * v / p ^ 2) / ((2 * π * v / p) ^ 2 - (2 * π * v / q) ^ 2) = q ^ 2 / (2 * π ^ 2 * (q ^ 2 - p ^ 2)) := by
  field_simp

/-- The difference between the kernels for the index change at frequencies p and q equals p² − q² divided by the product of x² − p² and x² − q². -/
theorem difference_of_kernels_at_two_frequencies (x p q : ℝ) (hx : 0 < x) (hp : 0 < p) (hq : 0 < q) (hne : x ^ 2 - p ^ 2 ≠ 0)
    (hne1 : x ^ 2 - q ^ 2 ≠ 0) (hne2 : (x ^ 2 - p ^ 2) * (x ^ 2 - q ^ 2) ≠ 0) :
    1 / (x ^ 2 - p ^ 2) - 1 / (x ^ 2 - q ^ 2) = (p ^ 2 - q ^ 2) / ((x ^ 2 - p ^ 2) * (x ^ 2 - q ^ 2)) := by
  field_simp
  ring

/-- For the model band, the profile at x minus the profile at s, divided by x² − s², equals g²(1 − x²s²) divided by the product of the profile denominators at x and s. -/
theorem band_profile_difference_over_kernel_denominator (x s g D f : ℝ) (hx : 0 < x) (hs : 0 < s) (hg : 0 < g) (hne : D ≠ 0)
    (hne1 : x ^ 2 - s ^ 2 ≠ 0) (hne2 : (1 - s ^ 2) ^ 2 + g ^ 2 * s ^ 2 ≠ 0)
    (hne3 : D * ((1 - s ^ 2) ^ 2 + g ^ 2 * s ^ 2) ≠ 0)
    (eD : D = (1 - x ^ 2) ^ 2 + g ^ 2 * x ^ 2) (ef : f = g ^ 2 * x ^ 2 / D) :
    (f - g ^ 2 * s ^ 2 / ((1 - s ^ 2) ^ 2 + g ^ 2 * s ^ 2)) / (x ^ 2 - s ^ 2) = g ^ 2 * (1 - x ^ 2 * s ^ 2) / (D * ((1 - s ^ 2) ^ 2 + g ^ 2 * s ^ 2)) := by
  subst ef eD
  field_simp
  ring

end KernelsRelatingARefractiveIndexChange
